import Mathlib

/-!
# Bogoliubov pair energy and the Lee–Huang–Yang contact of a dilute Bose gas

Spinless bosons of mass m form a dilute uniform condensate at zero temperature, with number density rho, scattering length s and coupling g = 4πħ²s/m. Each pair of modes k, −k, with annihilation operators a₁, a₂, has the Hamiltonian H = (ep + D)(a₁†a₁ + a₂†a₂) + D(a₁†a₂† + a₁a₂), where ep = ħ²k²/(2m) and D = g·rho. The trial ground state is ψ = Σ (−lam)^q |q,q⟩, with 0 < lam < 1 and q atoms in each mode; the first theorem treats q as a positive real. Renormalising the coupling adds D²/(2·ep) to each pair's energy.

The last theorem uses units ħ = m = 1. The Lee–Huang–Yang energy density E/V = 2π·s·rho²·[1 + (128/(15√π))√(rho·s³)] is taken as given, as is Tan's relation, by which the contact density is 8πs²·∂(E/V)/∂s at fixed rho.
-/

open Real

namespace BogoliubovPairEnergyAndTheLee

/-- If ep = D(1 − lam)²/(2·lam), the expression 2q(ep + D) − qD/lam − (q + 1)D·lam, which is the ratio of the |q,q⟩ components of Hψ and ψ, equals −lam·D for every q > 0. -/
theorem pair_ladder_energy_independent_of_occupation (q D lam ep : ℝ) (hq : 0 < q) (hD : 0 < D) (hlam : 0 < lam)
    (eep : ep = D * (1 - lam) ^ 2 / (2 * lam)) :
    2 * q * (ep + D) - q * D / lam - (q + 1) * D * lam = (-lam) * D := by
  subst eep
  field_simp
  ring

/-- If ep = D(1 − lam)²/(2·lam) with lam ≠ 1, the bare pair energy −lam·D plus the renormalisation term D²/(2·ep) equals D·lam²(2 − lam)/(1 − lam)². -/
theorem renormalised_pair_energy_closed_form (D lam ep : ℝ) (hD : 0 < D) (hlam : 0 < lam) (hne : 2 * ep ≠ 0)
    (hne1 : (1 - lam) ^ 2 ≠ 0) (eep : ep = D * (1 - lam) ^ 2 / (2 * lam)) :
    (-lam) * D + D ^ 2 / (2 * ep) = D * lam ^ 2 * (2 - lam) / (1 - lam) ^ 2 := by
  subst eep
  grind

/-- The derivative of the Lee–Huang–Yang energy density with respect to the scattering length s at fixed density rho, multiplied by 8πs² as in Tan's relation for the contact density, equals 16π²s²·rho²·[1 + (64/(3√π))√(rho·s³)]. -/
theorem contact_density_from_lee_huang_yang_energy (rho s : ℝ) (hrho : 0 < rho) (hs : 0 < s) :
    8 * π * s ^ 2 * deriv (fun s ↦ 2 * π * s * rho ^ 2 * (1 + 128 / (15 * √π) * √(rho * s ^ 3))) s = 16 * π ^ 2 * s ^ 2 * rho ^ 2 * (1 + 64 / (3 * √π) * √(rho * s ^ 3)) := by
  have hder : HasDerivAt (fun s ↦ 2 * π * s * rho ^ 2 * (1 + 128 / (15 * √π) * √(rho * s ^ 3))) _ s :=
    (((hasDerivAt_id' _).const_mul (2 * π)).mul_const (rho ^ 2)).fun_mul ((((((hasDerivAt_id' _).fun_pow 3).const_mul rho).sqrt (by positivity)).const_mul (128 / (15 * √π))).const_add 1)
  rw [hder.deriv]
  grind

end BogoliubovPairEnergyAndTheLee
